import Mathlib

/-!
# Mean coordination number, tetrahedra per atom and mean dihedral angle in a periodic crystal

Atoms form a three-dimensional periodic arrangement in general position: no empty sphere passes through more than four atoms. Atoms whose Voronoi cells share a face are neighbours, joined by a bond. The bonds are the edges of the Delaunay tetrahedra, which fill space.

Z is the mean coordination number, the number of neighbours averaged over atoms. The symbol th is the arithmetic mean, in radians, of all dihedral angles of the tetrahedra in a primitive cell.

Let q be the mean number of tetrahedra around a bond. Euler's polyhedron formula and counting give Z = 12/(6 − q), equivalently q = 6 − 12/Z, and qZ/12 tetrahedra per atom. The dihedral angles around each bond sum to 2π, so q = 2π/th. These relations are taken as given; the theorems prove the algebra that combines them.
-/

open Real

namespace MeanCoordinationNumberTetrahedraPerAtom

/-- For a positive mean coordination number Z, the number of tetrahedra per atom, qZ/12 with q = 6 − 12/Z, equals Z/2 − 1. -/
theorem tetrahedra_per_atom_from_mean_coordination (Z : ℝ) (hZ : 0 < Z) :
    (6 - 12 / Z) * Z / 12 = Z / 2 - 1 := by
  field_simp
  ring

/-- For a positive mean dihedral angle th and nonzero denominators, the mean coordination number 12/(6 − q) with q = 2π/th equals 6·th/(3·th − π). -/
theorem mean_coordination_from_mean_dihedral_angle (th : ℝ) (hth : 0 < th) (hne : 6 - 2 * π / th ≠ 0) (hne1 : 3 * th - π ≠ 0) :
    12 / (6 - 2 * π / th) = 6 * th / (3 * th - π) := by
  grind

/-- For a positive mean dihedral angle th and nonzero denominators, the mean coordination number 12/(6 − q) with q = 2π/th equals 2 + 2π/(3·th − π). -/
theorem mean_coordination_eq_two_plus_dihedral_term (th : ℝ) (hth : 0 < th) (hne : 6 - 2 * π / th ≠ 0) (hne1 : 3 * th - π ≠ 0) :
    12 / (6 - 2 * π / th) = 2 + 2 * π / (3 * th - π) := by
  grind

end MeanCoordinationNumberTetrahedraPerAtom
